import Mathlib

/-!
# Misfit strain and stress of a buried inclusion

An inclusion sits coherently in an infinite matrix with a different stress-free lattice parameter. Both are linearly elastic and isotropic with the same moduli, strains are small, no load is applied, and the strain decays far away. The misfit is the inclusion's stress-free lattice parameter minus that of the matrix, divided by that of the matrix. Strains and stresses are given per unit misfit. Total strain is measured from the matrix lattice, elastic strain from the local stress-free lattice.

G is the shear modulus, lam the first Lamé constant and nu Poisson's ratio, with lam = 2·G·nu/(1 − 2·nu). The ratio (1 + nu)/(1 − nu) is the trace of the total strain inside the inclusion, per unit misfit.
-/

open Real

namespace MisfitStrainAndStressOfA

/-- The trace of the total strain inside the inclusion per unit misfit, (3·lam + 2·G)/(lam + 2·G), equals (1 + nu)/(1 − nu). -/
theorem total_strain_trace_from_lame_constants (G nu lam : ℝ) (hG : 0 < G) (hnu : 0 < nu) (hne : 1 - 2 * nu ≠ 0)
    (hne1 : lam + 2 * G ≠ 0) (hne2 : 1 - nu ≠ 0) (elam : lam = 2 * G * nu / (1 - 2 * nu)) :
    (3 * lam + 2 * G) / (lam + 2 * G) = (1 + nu) / (1 - nu) := by
  subst elam
  grind

/-- Subtracting the stress-free dilation 3 from the trace of the total strain gives the trace of the elastic strain inside the inclusion, −2(1 − 2·nu)/(1 − nu), per unit misfit. -/
theorem elastic_strain_trace_inside_inclusion (nu : ℝ) (hnu : 0 < nu) (hne : 1 - nu ≠ 0) :
    (1 + nu) / (1 - nu) - 3 = (-2) * (1 - 2 * nu) / (1 - nu) := by
  field_simp
  ring

/-- At the surface of a spherical inclusion, the expressions for the radial stress from inside and from outside are equal. -/
theorem radial_stress_continuous_at_sphere_surface (G nu lam : ℝ) (hG : 0 < G) (hnu : 0 < nu) (hne : 1 - 2 * nu ≠ 0) (hne1 : 1 - nu ≠ 0)
    (elam : lam = 2 * G * nu / (1 - 2 * nu)) :
    (3 * lam + 2 * G) * ((1 + nu) / (1 - nu) / 3 - 1) = (-4) * G / 3 * (1 + nu) / (1 - nu) := by
  subst elam
  field_simp
  ring

/-- The stress trace inside the inclusion, 3·lam + 2·G times the trace of the elastic strain, equals −4·G·(1 + nu)/(1 − nu) per unit misfit. -/
theorem stress_trace_inside_inclusion (G nu lam : ℝ) (hG : 0 < G) (hnu : 0 < nu) (hne : 1 - 2 * nu ≠ 0) (hne1 : 1 - nu ≠ 0)
    (elam : lam = 2 * G * nu / (1 - 2 * nu)) :
    (3 * lam + 2 * G) * ((-2) * (1 - 2 * nu) / (1 - nu)) = (-4) * G * (1 + nu) / (1 - nu) := by
  subst elam
  field_simp
  ring

/-- For the centre of a box in the flat limit, where the total strain normal to the large faces is (1 + nu)/(1 − nu) per unit misfit, subtracting the stress-free strain 1 gives the elastic strain 2·nu/(1 − nu) in that direction. -/
theorem normal_elastic_strain_in_flat_box_limit (nu : ℝ) (hnu : 0 < nu) (hne : 1 - nu ≠ 0) :
    (1 + nu) / (1 - nu) - 1 = 2 * nu / (1 - nu) := by
  field_simp
  ring

end MisfitStrainAndStressOfA
